import Mathlib

/-!
# Thermal expansion and the heat capacities of a model solid

A solid has temperature t and is under uniform pressure p. In the first theorem it is a cube with edge length exp(b·t), in units of its length at t = 0, and b is the linear expansivity.

In the other theorems, a piece of a model solid has volume Vs = exp((b·t − p)/k0), in units of a fixed reference volume, and entropy b·Vs + c0·(log t + 1). Here b is the derivative of pressure with respect to temperature at constant volume, k0 is the constant isothermal bulk modulus, and c0 is the piece's constant heat capacity at constant volume. Bs = −Vs/(∂Vs/∂p)_t is the bulk modulus obtained from the volume, and alf = (∂ log Vs/∂t)_p is the volumetric expansivity. The heat capacity at constant pressure is t times the temperature derivative of the entropy at constant p. The number n gives the amount of solid as a multiple of this piece.
-/

open Real

namespace ThermalExpansionAndTheHeatCapacities

/-- The volumetric expansivity of a cube with edge length exp(b·t) is three times its linear expansivity b. -/
theorem volumetric_expansivity_eq_three_mul_linear (t b : ℝ) (ht : 0 < t) (hb : 0 < b) :
    deriv (fun t ↦ log ((exp (b * t)) ^ 3)) t = 3 * b := by
  have hder : HasDerivAt (fun t ↦ log ((exp (b * t)) ^ 3)) _ t :=
    (((hasDerivAt_id' _).const_mul b).exp.fun_pow 3).log (by positivity)
  rw [hder.deriv]
  field_simp
  ring

/-- For the model solid, the heat capacity at constant pressure minus that at constant volume equals the squared volumetric expansivity times volume, bulk modulus and temperature. -/
theorem heat_capacity_difference_eq_dilation_term (t p k0 b c0 Vs Bs alf : ℝ) (ht : 0 < t) (hp : 0 < p) (hk0 : 0 < k0) (hb : 0 < b)
    (hc0 : 0 < c0) (hne : deriv (fun p ↦ exp ((b * t - p) / k0)) p ≠ 0)
    (eVs : Vs = exp ((b * t - p) / k0))
    (eBs : Bs = (-Vs) / deriv (fun p ↦ exp ((b * t - p) / k0)) p)
    (ealf : alf = deriv (fun t ↦ log (exp ((b * t - p) / k0))) t) :
    t * deriv (fun t ↦ b * exp ((b * t - p) / k0) + c0 * (log t + 1)) t - c0 = alf ^ 2 * Vs * Bs * t := by
  subst ealf eBs eVs
  have hder1 : HasDerivAt (fun t ↦ b * exp ((b * t - p) / k0) + c0 * (log t + 1)) _ t :=
    (((((hasDerivAt_id' _).const_mul b).sub_const p).div_const k0).exp.const_mul b).fun_add ((((hasDerivAt_id' _).log (by positivity)).add_const 1).const_mul c0)
  have hder2 : HasDerivAt (fun t ↦ log (exp ((b * t - p) / k0))) _ t :=
    ((((hasDerivAt_id' _).const_mul b).sub_const p).div_const k0).exp.log (by positivity)
  have hder3 : HasDerivAt (fun p ↦ exp ((b * t - p) / k0)) _ p :=
    (((hasDerivAt_id' _).const_sub (b * t)).div_const k0).exp
  rw [hder1.deriv, hder2.deriv, hder3.deriv]
  field_simp
  ring

/-- For n times the piece of model solid, the heat capacity at constant pressure is n·c0 plus the dilation term evaluated with the matching volume n·Vs. -/
theorem heat_capacity_const_pressure_of_n_pieces (t p k0 b c0 n Vs Bs alf : ℝ) (ht : 0 < t) (hp : 0 < p) (hk0 : 0 < k0) (hb : 0 < b)
    (hc0 : 0 < c0) (hn : 0 < n) (hne : deriv (fun p ↦ exp ((b * t - p) / k0)) p ≠ 0)
    (eVs : Vs = exp ((b * t - p) / k0))
    (eBs : Bs = (-Vs) / deriv (fun p ↦ exp ((b * t - p) / k0)) p)
    (ealf : alf = deriv (fun t ↦ log (exp ((b * t - p) / k0))) t) :
    t * deriv (fun t ↦ n * (b * exp ((b * t - p) / k0) + c0 * (log t + 1))) t = n * c0 + alf ^ 2 * (n * Vs) * Bs * t := by
  subst ealf eBs eVs
  have hder1 : HasDerivAt (fun t ↦ n * (b * exp ((b * t - p) / k0) + c0 * (log t + 1))) _ t :=
    ((((((hasDerivAt_id' _).const_mul b).sub_const p).div_const k0).exp.const_mul b).fun_add ((((hasDerivAt_id' _).log (by positivity)).add_const 1).const_mul c0)).const_mul n
  have hder2 : HasDerivAt (fun t ↦ log (exp ((b * t - p) / k0))) _ t :=
    ((((hasDerivAt_id' _).const_mul b).sub_const p).div_const k0).exp.log (by positivity)
  have hder3 : HasDerivAt (fun p ↦ exp ((b * t - p) / k0)) _ p :=
    (((hasDerivAt_id' _).const_sub (b * t)).div_const k0).exp
  rw [hder1.deriv, hder2.deriv, hder3.deriv]
  field_simp
  ring

end ThermalExpansionAndTheHeatCapacities
